import Mathlib

/-!
# Dopant diffusion in silicon under self-interstitial injection

A dilute dopant in silicon diffuses through mobile species formed with self-interstitials (I) or vacancies (V). These species are a small fraction of the dopant and in local equilibrium with it; the defect concentrations are uniform across the doped layer.

dI and dV are the diffusivities of the mobile species, kI and kV the mass-action constants of their formation, and cI and cV the equilibrium concentrations of self-interstitials and vacancies. yI and yV are the actual defect concentrations divided by cI and cV. share, also written f, is the interstitial fraction of the equilibrium dopant diffusivity.

If recombination and creation of the defects balance, yI · yV = 1. With u for yI, the dopant diffusivity divided by its equilibrium value is then f · u + (1 − f)/u.
-/

open Real

namespace DopantDiffusionInSiliconUnderSelf

/-- The dopant diffusivity divided by its equilibrium value is the sum of the interstitial ratio yI weighted by share and the vacancy ratio yV weighted by 1 − share. -/
theorem relative_diffusivity_eq_weighted_defect_ratios (dI kI cI dV kV cV yI yV share : ℝ) (hdI : 0 < dI) (hkI : 0 < kI) (hcI : 0 < cI)
    (hdV : 0 < dV) (hkV : 0 < kV) (hcV : 0 < cV) (hyI : 0 < yI) (hyV : 0 < yV)
    (eshare : share = dI * kI * cI / (dI * kI * cI + dV * kV * cV)) :
    (dI * kI * cI * yI + dV * kV * cV * yV) / (dI * kI * cI + dV * kV * cV) = share * yI + (1 - share) * yV := by
  subst eshare
  field_simp
  ring

/-- With the vacancy ratio equal to 1/u, the relative diffusivity minus 1 equals (u − 1)(f · u − (1 − f))/u. -/
theorem relative_diffusivity_sub_one_factorization (f u : ℝ) (hf : 0 < f) (hu : 0 < u) :
    f * u + (1 - f) / u - 1 = (u - 1) * (f * u - (1 - f)) / u := by
  field_simp
  ring

/-- With the vacancy ratio equal to 1/u, the derivative of the relative diffusivity with respect to the interstitial ratio u is 2f − 1 at u = 1. -/
theorem deriv_relative_diffusivity_at_equilibrium (f : ℝ) (hf : 0 < f) :
    deriv (fun u ↦ f * u + (1 - f) / u) 1 = 2 * f - 1 := by
  have hder : HasDerivAt (fun u ↦ f * u + (1 - f) / u) _ 1 :=
    ((hasDerivAt_id' _).const_mul f).fun_add ((hasDerivAt_const _ (1 - f)).fun_div (hasDerivAt_id' _) (by positivity))
  rw [hder.deriv]
  ring

end DopantDiffusionInSiliconUnderSelf
